import Mathlib

/-!
# Finite voltage swing in drive-level profiling of a-Si:H

A thick, uniform, weakly n-type a-Si:H film meets p+ silicon, which takes up no voltage. During a voltage swing δV (peak-to-peak), gap states above a sharp energy cutoff respond; deeper ones stay frozen. Free carriers add no space charge. C is the charge moved divided by δV, C₀ its small-swing limit, and N the density per volume of gap states between cutoff and bulk Fermi level. Using the chord slope (C − C₀)/δV in place of the initial slope of C gives an apparent density.

In the first two theorems, q = C₀/C and y = ε δV/(e N D₀²), with permittivity ε, elementary charge e, area A and D₀ = εA/C₀. In the third, the density of states is constant in energy, and a and y are the band bendings (energies) at the interface and at the edge of the responding region, before the swing.
-/

open Real

namespace FiniteVoltageSwingInDriveLevel

/-- The capacitance ratio q = (1 + √(1 + 2y))/2 satisfies the equation 2q(q − 1) = y for the dimensionless swing y. -/
theorem capacitance_ratio_solves_swing_equation (y q : ℝ) (hy : 0 < y) (eq : q = (1 + √(1 + 2 * y)) / 2) :
    2 * q * (q - 1) = y := by
  subst eq
  grind

/-- With q given by the dimensionless swing y as q = (1 + √(1 + 2y))/2, the ratio of apparent to true density, (y/2)/(1 − 1/q), equals q². -/
theorem apparent_density_ratio_eq_capacitance_ratio_sq (y q : ℝ) (hy : 0 < y) (hne : 1 - 1 / q ≠ 0) (eq : q = (1 + √(1 + 2 * y)) / 2) :
    y / 2 / (1 - 1 / q) = q ^ 2 := by
  subst eq
  grind

/-- The first-order relative error of the apparent density is e δV divided by y(1 + ln(a/y))². The derivative of this denominator with respect to the band bending y at the edge is (1 + ln(a/y))(ln(a/y) − 1). -/
theorem deriv_first_correction_denominator (a y : ℝ) (ha : 0 < a) (hy : 0 < y) :
    deriv (fun y ↦ y * (1 + log (a / y)) ^ 2) y = (1 + log (a / y)) * (log (a / y) - 1) := by
  have hder : HasDerivAt (fun y ↦ y * (1 + log (a / y)) ^ 2) _ y :=
    (hasDerivAt_id' _).fun_mul (((((hasDerivAt_const _ a).fun_div (hasDerivAt_id' _) (by positivity)).log (by positivity)).const_add 1).fun_pow 2)
  rw [hder.deriv]
  field_simp
  ring

end FiniteVoltageSwingInDriveLevel
